import Mathlib

/-!
# Amplitude-dependent frequency of a curved bridge

A free, undamped oscillation obeys ẍ + w²x + A2·x² + A3·x³ = 0. Its angular frequency is w + w2·a² + O(a⁴), where a is the amplitude of the fundamental harmonic. The coordinate u has the sign of x, and w²u²/2 is the potential energy per unit mass; b3 is the coefficient of u³ in the series of x in powers of u.

The bridge is a shallow elastic beam of length l, thickness H, Young's modulus Y and density D, clamped at both ends. Its stress-free rest shape has the midspan rise g, and the motion x changes this rise without changing the form ½(1 − cos(2πs/l)), with s the position along the beam. Here Ls = 8π⁴Y/(3Dl⁴), Ws is the bridge's w², A2 = 3·Ls·g/8 and A3 = Ls/8.
-/

open Real

namespace AmplitudeDependentFrequencyOfACurved

/-- The coefficient w2 of the squared amplitude in the frequency equals 3/(8w) times the effective cubic coefficient A3 − 10·A2²/(9w²). -/
theorem frequency_coefficient_eq_effective_cubic_form (w A2 A3 w2 : ℝ) (hw : 0 < w) (hA2 : 0 < A2) (hA3 : 0 < A3)
    (ew2 : w2 = 3 * A3 / (8 * w) - 5 * A2 ^ 2 / (12 * w ^ 3)) :
    w2 = 3 / (8 * w) * (A3 - 10 * A2 ^ 2 / (9 * w ^ 2)) := by
  subst ew2
  ring

/-- The frequency coefficient from the energy route, −3·w·b3/2, equals the coefficient w2 from the expansion of the motion. -/
theorem energy_route_coefficient_eq_expansion_coefficient (w A2 A3 b3 w2 : ℝ) (hw : 0 < w) (hA2 : 0 < A2) (hA3 : 0 < A3)
    (eb3 : b3 = 5 * A2 ^ 2 / (18 * w ^ 4) - A3 / (4 * w ^ 2))
    (ew2 : w2 = 3 * A3 / (8 * w) - 5 * A2 ^ 2 / (12 * w ^ 3)) :
    (-3) * w * b3 / 2 = w2 := by
  subst ew2 eb3
  field_simp
  ring

/-- For the bridge, the combination 4·A3·Ws − A2², the negative discriminant of the quadratic Ws + A2·x + A3·x², equals Ls²/64 times (16H²/3 − g²). -/
theorem bridge_restoring_force_discriminant (l H g Y D Ls Ws : ℝ) (hl : 0 < l) (hH : 0 < H) (hg : 0 < g) (hY : 0 < Y) (hD : 0 < D)
    (eLs : Ls = 8 * π ^ 4 * Y / (3 * D * l ^ 4)) (eWs : Ws = Ls * (H ^ 2 / 6 + g ^ 2 / 4)) :
    4 * Ls / 8 * Ws - (3 * Ls * g / 8) ^ 2 = Ls ^ 2 / 64 * (16 * H ^ 2 / 3 - g ^ 2) := by
  subst eWs eLs
  ring

/-- The effective cubic coefficient of the bridge, A3 − 10·A2²/(9·Ws), equals (Ls/4)·(H² − 6g²)/(2H² + 3g²). -/
theorem bridge_effective_cubic_coefficient (l H g Y D Ls Ws : ℝ) (hl : 0 < l) (hH : 0 < H) (hg : 0 < g) (hY : 0 < Y) (hD : 0 < D)
    (eLs : Ls = 8 * π ^ 4 * Y / (3 * D * l ^ 4)) (eWs : Ws = Ls * (H ^ 2 / 6 + g ^ 2 / 4)) :
    Ls / 8 - 10 * (3 * Ls * g / 8) ^ 2 / (9 * Ws) = Ls / 4 * (H ^ 2 - 6 * g ^ 2) / (2 * H ^ 2 + 3 * g ^ 2) := by
  subst eWs eLs
  field_simp
  ring

end AmplitudeDependentFrequencyOfACurved
